import Mathlib

/-!
# Algebraic steps toward the hook-length formula

The hook-length formula counts the standard Young tableaux of a diagram, and so gives the dimension of the corresponding irreducible representation of the permutation group. Take a diagram padded with empty rows to r rows. Here i and j are row indices, k is a column index, lami and lamj are the row lengths λᵢ and λⱼ, and colk is the length λ′ₖ of column k. Box (i, k) has hook length h(i, k) = (λᵢ − k) + (λ′ₖ − i) + 1, and row i has shifted length ℓᵢ = λᵢ + r − i.

The variables x1, x2, x3 stand in for the shifted lengths, and t is a step added to one of them. The Vandermonde product Δ multiplies the differences xᵢ − xⱼ over all i < j; V3 is Δ for three variables. All variables are real numbers.
-/

open Real

namespace AlgebraicStepsTowardTheHookLength

/-- For positive x1, x2 and t, the sum over i of xᵢ times the Vandermonde product with xᵢ replaced by xᵢ + t equals (x1 + x2 + t)(x1 − x2). -/
theorem weighted_shifted_vandermonde_sum_two_variables (x1 x2 t : ℝ) (hx1 : 0 < x1) (hx2 : 0 < x2) (ht : 0 < t) :
    x1 * (x1 + t - x2) + x2 * (x1 - x2 - t) = (x1 + x2 + t) * (x1 - x2) := by
  ring

/-- For positive x1, x2, x3 and t, the sum over i of xᵢ times the Vandermonde product with xᵢ replaced by xᵢ + t equals (x1 + x2 + x3 + 3t) times the unshifted product V3. -/
theorem weighted_shifted_vandermonde_sum_three_variables (x1 x2 x3 t V3 : ℝ) (hx1 : 0 < x1) (hx2 : 0 < x2) (hx3 : 0 < x3) (ht : 0 < t)
    (eV3 : V3 = (x1 - x2) * (x1 - x3) * (x2 - x3)) :
    x1 * ((x1 + t - x2) * (x1 + t - x3) * (x2 - x3)) + x2 * ((x1 - (x2 + t)) * (x1 - x3) * (x2 + t - x3)) + x3 * ((x1 - x2) * (x1 - (x3 + t)) * (x2 - (x3 + t))) = (x1 + x2 + x3 + 3 * t) * V3 := by
  subst eV3
  ring

/-- The hook length h(i, k) minus the difference ℓᵢ − ℓⱼ of shifted row lengths equals (λⱼ − k) + (λ′ₖ − j) + 1. -/
theorem hook_length_minus_shifted_length_difference (i j k r lami lamj colk : ℝ) :
    lami - k + (colk - i) + 1 - (lami + r - i - (lamj + r - j)) = lamj - k + (colk - j) + 1 := by
  ring

end AlgebraicStepsTowardTheHookLength
